import Mathlib

/-!
# Copper cross-section of a trench with a deposited barrier

A trench of rectangular cross-section has width ws and height Hs. A deposited barrier of uniform thickness ts covers both sidewalls and the bottom, but not the top, and copper fills the rest. The copper cross-section is therefore (ws − 2·ts)·(Hs − ts). The area ratio is the trench cross-section ws·Hs divided by this copper cross-section. In the last theorem, aa = 2·ts/ws is the fraction of the width taken by the two sidewall layers, and bb = ts/Hs is the fraction of the height taken by the bottom layer. In these terms the area ratio is 1/((1 − aa)·(1 − bb)).
-/

open Real

namespace CopperCrossSectionOfATrench

/-- The cross-section taken by the barrier is its thickness times the length of the covered wall, ws + 2·Hs, minus two corner squares of area ts². -/
theorem barrier_cross_section_area (ws Hs ts : ℝ) (hws : 0 < ws) (hHs : 0 < Hs) (hts : 0 < ts) :
    ws * Hs - (ws - 2 * ts) * (Hs - ts) = ts * (ws + 2 * Hs) - 2 * ts ^ 2 := by
  ring

/-- The derivative of the area ratio with respect to the barrier thickness, taken at zero thickness, is 2/ws + 1/Hs. -/
theorem deriv_area_ratio_at_zero_thickness (ws Hs : ℝ) (hws : 0 < ws) (hHs : 0 < Hs) (hne : (ws - 2 * 0) * (Hs - 0) ≠ 0) :
    deriv (fun ts ↦ ws * Hs / ((ws - 2 * ts) * (Hs - ts))) 0 = 2 / ws + 1 / Hs := by
  have hder : HasDerivAt (fun ts ↦ ws * Hs / ((ws - 2 * ts) * (Hs - ts))) _ 0 :=
    (hasDerivAt_const _ (ws * Hs)).fun_div ((((hasDerivAt_id' _).const_mul 2).const_sub ws).fun_mul ((hasDerivAt_id' _).const_sub Hs)) (by positivity)
  rw [hder.deriv]
  grind

/-- The area ratio minus its first-order approximation 1 + aa + bb equals a single fraction with denominator (1 − aa)·(1 − bb). -/
theorem area_ratio_remainder_after_first_order (aa bb : ℝ) (haa : 0 < aa) (hbb : 0 < bb) (hne : (1 - aa) * (1 - bb) ≠ 0) :
    1 / ((1 - aa) * (1 - bb)) - 1 - aa - bb = (aa ^ 2 * (1 - bb) + bb ^ 2 * (1 - aa) + aa * bb) / ((1 - aa) * (1 - bb)) := by
  grind

end CopperCrossSectionOfATrench
